import Mathlib

/-!
# Effective mass in an s-orbital network: an alternating chain and a spread of bond lengths

One electron hops between orthonormal s orbitals on a periodically repeated network of sites.

In a chain with equal site energies, a is the distance between neighbouring sites and t1, t2 are the alternating hopping strengths (matrix elements −t1, −t2). Second-order perturbation theory gives ħ²/m_b = (t1+t2)a² − (t1−t2)²a²/(t1+t2), with m_b the band-edge mass.

In an isotropic three-dimensional network averaging z neighbours per site, the plane-wave-modulated uniform state has mass m* = 3ħ²/(z⟨tR²⟩), where ⟨…⟩ averages over bonds. A model of amorphous In₂O₃ takes bond lengths R = R₀ + wξ, with ξ uniform on [−1, 1], and hopping strength t = t₀exp(−(R−R₀)/ℓ). Then sp = w/ℓ is half-width over decay length, and ⟨t⟩/t₀ = sinh(sp)/sp. With p = R₀/ℓ, mean bond length over decay length, ⟨tR²⟩/(t₀R₀²) = 1 + (p²−4p+2)w²/(6R₀²) + O(w⁴).
-/

open Real

namespace EffectiveMassInAnSOrbital

/-- For positive spacing a and hopping strengths t1 and t2, the alternating chain's expression for ħ²/m_b, (t1+t2)a² − (t1−t2)²a²/(t1+t2), equals 4·t1·t2·a²/(t1+t2). -/
theorem alternating_chain_inverse_mass_simplifies (a t1 t2 : ℝ) (ha : 0 < a) (ht1 : 0 < t1) (ht2 : 0 < t2) :
    (t1 + t2) * a ^ 2 - (t1 - t2) ^ 2 * a ^ 2 / (t1 + t2) = 4 * t1 * t2 * a ^ 2 / (t1 + t2) := by
  field_simp
  ring

/-- For sp > 0, the derivative of the mean hopping factor sinh(sp)/sp with respect to sp is (sp·cosh(sp) − sinh(sp))/sp². -/
theorem deriv_mean_hopping_factor (sp : ℝ) (hsp : 0 < sp) :
    deriv (fun sp ↦ sinh sp / sp) sp = (sp * cosh sp - sinh sp) / sp ^ 2 := by
  have hder : HasDerivAt (fun sp ↦ sinh sp / sp) _ sp :=
    (hasDerivAt_id' _).sinh.fun_div (hasDerivAt_id' _) (by positivity)
  rw [hder.deriv]
  ring

/-- For p > 0, the quadratic p² − 4p + 2, which is the coefficient of w²/(6R₀²) in ⟨tR²⟩/(t₀R₀²), factors as (p − 2 − √2)(p − 2 + √2). -/
theorem length_spread_coefficient_factorization (p : ℝ) (hp : 0 < p) :
    (p - 2 - √2) * (p - 2 + √2) = p ^ 2 - 4 * p + 2 := by
  grind

end EffectiveMassInAnSOrbital
